import Mathlib

/-!
# Slonczewski polarisation from interface factors in a tunnel junction

A ferromagnet with parabolic, spin-split bands borders a nonmagnetic rectangular tunnel barrier with the same effective mass. At the Fermi energy and normal incidence, a and b are the wave numbers of the ↑ and ↓ spin states in the ferromagnet. The decay constant in the barrier is k = √(2mφ)/ħ, with m the mass and φ the barrier height above the Fermi energy. A state of wave number a has the interface factor k·a/(a² + k²), and likewise for b. Sg1 is the sum of the two interface factors, and Pa is the Slonczewski tunnelling polarisation of the ferromagnet, (a − b)/(a + b) · (k² − ab)/(k² + ab). Where a appears without b, it is any positive wave number.
-/

open Real

namespace SlonczewskiPolarisationFromInterfaceFactorsIn

/-- The difference between the interface factors of the ↑ and ↓ states, divided by their sum, equals the Slonczewski polarisation. -/
theorem polarisation_eq_interface_factor_contrast (a b k Pa Sg1 : ℝ) (ha : 0 < a) (hb : 0 < b) (hk : 0 < k)
    (ePa : Pa = (a - b) / (a + b) * (k ^ 2 - a * b) / (k ^ 2 + a * b))
    (eSg1 : Sg1 = k * a / (a ^ 2 + k ^ 2) + k * b / (b ^ 2 + k ^ 2)) :
    (k * a / (a ^ 2 + k ^ 2) - k * b / (b ^ 2 + k ^ 2)) / Sg1 = Pa := by
  subst eSg1 ePa
  field_simp
  ring

/-- The interface factor has the same value at the wave numbers a and k²/a. -/
theorem interface_factor_eq_at_reciprocal_wave_number (a k : ℝ) (ha : 0 < a) (hk : 0 < k) :
    k * a / (a ^ 2 + k ^ 2) = k * (k ^ 2 / a) / ((k ^ 2 / a) ^ 2 + k ^ 2) := by
  field_simp
  ring

end SlonczewskiPolarisationFromInterfaceFactorsIn
